import Mathlib

/-!
# Quantum yield of impact ionization in a silicon anode

An electron enters a silicon anode with energy x, counted from the conduction band edge, and creates electron–hole pairs by impact ionization. The quantum yield γ is the mean number of pairs per injected electron. G is the band gap, P the mean phonon loss per pair and Q the mean kinetic energy left on each final carrier. Q and P are taken as independent of x, and the field in the anode adds no energy. The balance x = γG + γP + (1 + 2γ)Q gives the corrected law γ = (x − Q)/(G + 2Q + P). The leading law γ = x/(G + 2Q + P) leaves the injected electron out of the count of final carriers. The first ionization makes one pair, costs G + P and leaves three carriers with energies a1, a2 and a3, so the entry energy is then a1 + a2 + a3 + G + P. Each of the three is assumed to follow the same yield law.
-/

open Real

namespace QuantumYieldOfImpactIonizationIn

/-- The corrected yield minus the leading yield at the same entry energy x is −Q/(G + 2Q + P). -/
theorem corrected_yield_sub_leading_yield (x G Q P : ℝ) (hx : 0 < x) (hG : 0 < G) (hQ : 0 < Q) (hP : 0 < P) :
    (x - Q) / (G + 2 * Q + P) - x / (G + 2 * Q + P) = (-Q) / (G + 2 * Q + P) := by
  ring

/-- Under the leading law, one pair plus the yields of the three carriers after the first ionization exceeds the yield of the injected electron by 2Q/(G + 2Q + P). -/
theorem leading_yield_first_ionization_excess (G Q P a1 a2 a3 : ℝ) (hG : 0 < G) (hQ : 0 < Q) (hP : 0 < P) (ha1 : 0 < a1) (ha2 : 0 < a2)
    (ha3 : 0 < a3) :
    1 + (a1 + a2 + a3) / (G + 2 * Q + P) - (a1 + a2 + a3 + G + P) / (G + 2 * Q + P) = 2 * Q / (G + 2 * Q + P) := by
  field_simp
  ring

/-- Under the corrected law, the yield of the injected electron equals one pair plus the yields of the three carriers after the first ionization. -/
theorem corrected_yield_first_ionization_balance (G Q P a1 a2 a3 : ℝ) (hG : 0 < G) (hQ : 0 < Q) (hP : 0 < P) (ha1 : 0 < a1) (ha2 : 0 < a2)
    (ha3 : 0 < a3) :
    (a1 + a2 + a3 + G + P - Q) / (G + 2 * Q + P) = 1 + (a1 - Q) / (G + 2 * Q + P) + (a2 - Q) / (G + 2 * Q + P) + (a3 - Q) / (G + 2 * Q + P) := by
  field_simp
  ring

end QuantumYieldOfImpactIonizationIn
